import Mathlib

/-!
# Renormalisation flow near the Kosterlitz–Thouless transition

A layer of planar spins with dimensionless stiffness K contains dilute vortices of fugacity y. As the cutoff grows by the factor exp(ℓ), the Kosterlitz equations read dK/dℓ = −4π³K²y² and dy/dℓ = (2−πK)y. Here xx is x = πK−2, zz is z = 4πy, and ell is ℓ. Near the transition temperature T_KT the flow is truncated to dx/dℓ = −z², dz/dℓ = −xz, which conserves s = √|x²−z²|, written ss.

In the solutions below and above T_KT, uu is u = ℓ+ℓ₀, with ℓ₀ an integration constant. In the correlation-length theorem, uu is instead the reduced temperature t = (T−T_KT)/T_KT, and cc is b, defined by x²−z² ≈ −b²t. At T_KT, where x = z, cc is the constant C = 2/x(0) in the critical-stiffness theorem, and in the last theorem the coefficient c of a term −cx³ added to dx/dℓ.
-/

open Real

namespace RenormalisationFlowNearTheKosterlitzThouless

/-- For positive x and z, substituting K = (2+x)/π and y = z/(4π) into the rate dx/dℓ = −4π⁴K²y² gives −(1+x/2)²z². -/
theorem stiffness_flow_rate_in_reduced_variables (xx zz : ℝ) (hxx : 0 < xx) (hzz : 0 < zz) :
    (-4) * π ^ 4 * ((2 + xx) / π) ^ 2 * (zz / (4 * π)) ^ 2 = (-(1 + xx / 2) ^ 2) * zz ^ 2 := by
  field_simp
  ring

/-- For positive s and u, the scaled fugacity below the transition, z = s/sinh(su), has the derivative dz/du = −s² cosh(su)/sinh²(su). This is −xz with x = s coth(su). -/
theorem fugacity_derivative_below_transition (ss uu : ℝ) (hss : 0 < ss) (huu : 0 < uu) :
    deriv (fun uu ↦ ss / sinh (ss * uu)) uu = (-ss ^ 2) * cosh (ss * uu) / (sinh (ss * uu)) ^ 2 := by
  have hder : HasDerivAt (fun uu ↦ ss / sinh (ss * uu)) _ uu :=
    (hasDerivAt_const _ ss).fun_div ((hasDerivAt_id' _).const_mul ss).sinh (by positivity)
  rw [hder.deriv]
  ring

/-- For positive s and u with sin(su) ≠ 0, the scaled fugacity above the transition, z = s/sin(su), has the derivative dz/du = −s² cos(su)/sin²(su). This is −xz with x = s cot(su). -/
theorem fugacity_derivative_above_transition (ss uu : ℝ) (hss : 0 < ss) (huu : 0 < uu) (hne : sin (ss * uu) ≠ 0)
    (hne1 : (sin (ss * uu)) ^ 2 ≠ 0) :
    deriv (fun uu ↦ ss / sin (ss * uu)) uu = (-ss ^ 2) * cos (ss * uu) / (sin (ss * uu)) ^ 2 := by
  have hder : HasDerivAt (fun uu ↦ ss / sin (ss * uu)) _ uu :=
    (hasDerivAt_const _ ss).fun_div ((hasDerivAt_id' _).const_mul ss).sin hne
  rw [hder.deriv]
  ring

/-- For positive t and b, applying −t d/dt to π/(b√t), the exponent of the asymptotic correlation length ξ ∝ exp(π/(b√t)), gives the logarithmic slope π/(2b√t). -/
theorem logarithmic_slope_of_correlation_length (uu cc : ℝ) (huu : 0 < uu) (hcc : 0 < cc) :
    (-uu) * deriv (fun uu ↦ π / (cc * √uu)) uu = π / (2 * cc * √uu) := by
  have hder : HasDerivAt (fun uu ↦ π / (cc * √uu)) _ uu :=
    (hasDerivAt_const _ π).fun_div (((hasDerivAt_id' _).sqrt (by positivity)).const_mul cc) (by positivity)
  rw [hder.deriv]
  field_simp
  rw [Real.sq_sqrt (by positivity)]
  ring

/-- For positive ℓ and C, the running stiffness K = (2/π)[1 + 1/(2ℓ+C)] makes x = πK−2 satisfy the critical flow equation dx/dℓ = −x². -/
theorem critical_stiffness_satisfies_flow_equation (ell cc : ℝ) (hell : 0 < ell) (hcc : 0 < cc) :
    deriv (fun ell ↦ 2 * (1 + 1 / (2 * ell + cc)) - 2) ell = -(2 * (1 + 1 / (2 * ell + cc)) - 2) ^ 2 := by
  have hder : HasDerivAt (fun ell ↦ 2 * (1 + 1 / (2 * ell + cc)) - 2) _ ell :=
    ((((hasDerivAt_const _ 1).fun_div (((hasDerivAt_id' _).const_mul 2).add_const cc) (by positivity)).const_add 1).const_mul 2).sub_const 2
  rw [hder.deriv]
  field_simp
  ring

/-- For positive x and c, the derivative of 1/x with respect to x, multiplied by the modified critical flow rate dx/dℓ = −x² − cx³, equals 1 + cx. -/
theorem rate_of_inverse_x_with_cubic_term (xx cc : ℝ) (hxx : 0 < xx) (hcc : 0 < cc) :
    deriv (fun xx ↦ 1 / xx) xx * ((-xx ^ 2) - cc * xx ^ 3) = 1 + cc * xx := by
  have hder : HasDerivAt (fun xx ↦ 1 / xx) _ xx :=
    (hasDerivAt_const _ 1).fun_div (hasDerivAt_id' _) (by positivity)
  rw [hder.deriv]
  field_simp
  ring

end RenormalisationFlowNearTheKosterlitzThouless
